import Mathlib

/-!
# Ion fluxes and field in a dilute binary electrolyte

A dilute, electroneutral binary electrolyte at rest lies between metal electrodes that anions cannot cross. Cations have charge number zz, diffusivity Dp and molar concentration cc; anions have charge number −ww, diffusivity Dm and concentration (zz/ww)·cc. With Faraday constant F, gas constant R and temperature T, ff = F/RT. These six quantities are positive.

Vectors are represented by their components along x, normal to the electrodes: gg is the cation concentration gradient ∂cc/∂x, treated as a real number, ii is the electric current density divided by F, Esym is the electric field, and Ncat and Nan are the cation and anion molar flux densities. With Ssym = zz·Dp + ww·Dm, the salt diffusivity is Dsym = (zz + ww)·Dp·Dm/Ssym and the cation transference number is tsym = zz·Dp/Ssym.

The Nernst–Planck fluxes and the field expression Esym = (ii/zz + (Dp − Dm)·gg)/(Ssym·ff·cc), ohmic plus diffusion field, are taken as premises.
-/

open Real

namespace IonFluxesAndFieldInA

/-- In the ohmic plus diffusion field, the Nernst–Planck fluxes satisfy zz·Ncat − ww·Nan = ii, so together they carry the given current. -/
theorem fluxes_carry_given_current (Dp Dm zz ww cc ff gg ii Ssym Esym Nan Ncat : ℝ) (hDp : 0 < Dp) (hDm : 0 < Dm)
    (hzz : 0 < zz) (hww : 0 < ww) (hcc : 0 < cc) (hff : 0 < ff)
    (eSsym : Ssym = zz * Dp + ww * Dm)
    (eEsym : Esym = (ii / zz + (Dp - Dm) * gg) / (Ssym * ff * cc))
    (eNan : Nan = (-Dm) * (zz / ww) * gg - ww * ff * Dm * (zz / ww) * cc * Esym)
    (eNcat : Ncat = (-Dp) * gg + zz * ff * Dp * cc * Esym) :
    zz * Ncat - ww * Nan = ii := by
  subst eNcat eNan eEsym eSsym
  field_simp
  ring

/-- With the field eliminated, the cation flux is the salt diffusion term −Dsym·gg plus the current term tsym·ii/zz. -/
theorem cation_flux_eq_salt_diffusion_plus_current_term (Dp Dm zz ww cc ff gg ii Ssym Dsym Esym Ncat tsym : ℝ) (hDp : 0 < Dp) (hDm : 0 < Dm)
    (hzz : 0 < zz) (hww : 0 < ww) (hcc : 0 < cc) (hff : 0 < ff)
    (eSsym : Ssym = zz * Dp + ww * Dm) (eDsym : Dsym = (zz + ww) * Dp * Dm / Ssym)
    (eEsym : Esym = (ii / zz + (Dp - Dm) * gg) / (Ssym * ff * cc))
    (eNcat : Ncat = (-Dp) * gg + zz * ff * Dp * cc * Esym) (etsym : tsym = zz * Dp / Ssym) :
    Ncat = (-Dsym) * gg + tsym * ii / zz := by
  subst etsym eNcat eEsym eDsym eSsym
  field_simp
  ring

/-- With the field eliminated, the anion flux is the salt diffusion term −(zz/ww)·Dsym·gg plus the current term −(1 − tsym)·ii/ww. -/
theorem anion_flux_eq_salt_diffusion_plus_current_term (Dp Dm zz ww cc ff gg ii Ssym Dsym Esym Nan tsym : ℝ) (hDp : 0 < Dp) (hDm : 0 < Dm)
    (hzz : 0 < zz) (hww : 0 < ww) (hcc : 0 < cc) (hff : 0 < ff)
    (eSsym : Ssym = zz * Dp + ww * Dm) (eDsym : Dsym = (zz + ww) * Dp * Dm / Ssym)
    (eEsym : Esym = (ii / zz + (Dp - Dm) * gg) / (Ssym * ff * cc))
    (eNan : Nan = (-Dm) * (zz / ww) * gg - ww * ff * Dm * (zz / ww) * cc * Esym)
    (etsym : tsym = zz * Dp / Ssym) :
    Nan = (-(zz / ww)) * Dsym * gg - (1 - tsym) * ii / ww := by
  subst etsym eNan eEsym eDsym eSsym
  field_simp
  ring

/-- When ii has the value −zz·Dsym·gg/(1 − tsym), at which the anion flux vanishes as at an electrode, the Nernst–Planck cation flux equals −Dsym·gg/(1 − tsym). -/
theorem cation_flux_at_zero_anion_flux (Dp Dm zz ww cc ff gg Ssym Dsym tsym : ℝ) (hDp : 0 < Dp) (hDm : 0 < Dm) (hzz : 0 < zz)
    (hww : 0 < ww) (hcc : 0 < cc) (hff : 0 < ff) (hne : 1 - tsym ≠ 0)
    (eSsym : Ssym = zz * Dp + ww * Dm) (eDsym : Dsym = (zz + ww) * Dp * Dm / Ssym)
    (etsym : tsym = zz * Dp / Ssym) :
    (-Dp) * gg + zz * ff * Dp * cc * (((-zz) * Dsym * gg / (1 - tsym) / zz + (Dp - Dm) * gg) / ((zz * Dp + ww * Dm) * ff * cc)) = (-Dsym) * gg / (1 - tsym) := by
  subst etsym eDsym eSsym
  field_simp
  ring

/-- The salt diffusivity divided by the anion transference number 1 − tsym equals (1 + zz/ww) times the cation diffusivity. -/
theorem salt_diffusivity_div_anion_transference_number (Dp Dm zz ww Ssym Dsym tsym : ℝ) (hDp : 0 < Dp) (hDm : 0 < Dm) (hzz : 0 < zz)
    (hww : 0 < ww) (hne : 1 - tsym ≠ 0) (eSsym : Ssym = zz * Dp + ww * Dm)
    (eDsym : Dsym = (zz + ww) * Dp * Dm / Ssym) (etsym : tsym = zz * Dp / Ssym) :
    Dsym / (1 - tsym) = (1 + zz / ww) * Dp := by
  subst etsym eDsym eSsym
  field_simp
  ring

/-- When ii has the value −zz·Dsym·gg/(1 − tsym), at which the anion flux vanishes, the ohmic plus diffusion field equals −gg/(ww·ff·cc). -/
theorem field_at_zero_anion_flux (Dp Dm zz ww cc ff gg Ssym Dsym tsym : ℝ) (hDp : 0 < Dp) (hDm : 0 < Dm) (hzz : 0 < zz)
    (hww : 0 < ww) (hcc : 0 < cc) (hff : 0 < ff) (hne : 1 - tsym ≠ 0)
    (eSsym : Ssym = zz * Dp + ww * Dm) (eDsym : Dsym = (zz + ww) * Dp * Dm / Ssym)
    (etsym : tsym = zz * Dp / Ssym) :
    ((-zz) * Dsym * gg / (1 - tsym) / zz + (Dp - Dm) * gg) / ((zz * Dp + ww * Dm) * ff * cc) = (-gg) / (ww * ff * cc) := by
  subst etsym eDsym eSsym
  field_simp
  ring

end IonFluxesAndFieldInA
